import Mathlib

/-!
# Coulomb potential and mutual repulsion of 1s densities in H₂⁺

Two fixed protons A and B of H₂⁺ each carry a frozen 1s orbital with density n(r) = e^(−2r)/π, in Hartree atomic units. The symbol r is the distance from a proton, and Rs is the distance between the protons.

By Newton's shell theorem, the Coulomb potential v(r) of n receives [1 − (1 + 2r + 2r²)e^(−2r)]/r from the shells inside r and (1 + 2r)e^(−2r) from those outside. Write v(r) = 1/r − w(r).

The Hartree energy of an electron shared between the protons contains the Coulomb repulsion of the two 1s densities. This repulsion equals v(Rs) minus the integral of the density on A times w centred on B; that integral is (3/8 + 3Rs/4 + Rs²/6)e^(−2Rs). These integral values are taken as given, and the theorems combine them algebraically.
-/

open Real

namespace CoulombPotentialAndMutualRepulsionOf

/-- For r > 0, the inner-shell and outer-shell contributions to the Coulomb potential of the 1s density add up to 1/r − (1 + 1/r)e^(−2r). -/
theorem inner_and_outer_shell_potentials_sum (r : ℝ) (hr : 0 < r) :
    (1 - (1 + 2 * r + 2 * r ^ 2) * exp ((-2) * r)) / r + (1 + 2 * r) * exp ((-2) * r) = 1 / r - (1 + 1 / r) * exp ((-2) * r) := by
  field_simp
  ring

/-- For a proton distance Rs > 0, the two terms in the repulsion of the 1s densities, the potential 1/Rs − (1 + 1/Rs)e^(−2Rs) minus the integral value (3/8 + 3Rs/4 + Rs²/6)e^(−2Rs), combine to 1/Rs − (1/Rs + 11/8 + 3Rs/4 + Rs²/6)e^(−2Rs). -/
theorem two_centre_repulsion_terms_combine (Rs : ℝ) (hRs : 0 < Rs) :
    1 / Rs - (1 + 1 / Rs) * exp ((-2) * Rs) - (3 / 8 + 3 * Rs / 4 + Rs ^ 2 / 6) * exp ((-2) * Rs) = 1 / Rs - (1 / Rs + 11 / 8 + 3 * Rs / 4 + Rs ^ 2 / 6) * exp ((-2) * Rs) := by
  ring

end CoulombPotentialAndMutualRepulsionOf
